import Mathlib

/-!
# Slope of the radiative loss function of a recombination calorimeter

A steady flow of partly dissociated oxygen, an ideal gas, enters a calorimeter at temperature T₀. All atoms recombine on a catalyst of uniform temperature T, and the O₂, of constant heat capacity, leaves at T. The catalyst loses heat only by radiation to a black enclosure at T₀, at a rate proportional to T⁴ − T₀⁴. Without this loss the temperature would rise by ΔT₀, to Tₐ = T₀ + ΔT₀.

In the theorems, rs = ΔT₀/T₀ is the reduced adiabatic rise, so that 1 + rs = Tₐ/T₀, and us = (T − T₀)/ΔT₀ is the actual rise as a fraction of the adiabatic one. The function g(us) = ((1 + rs·us)⁴ − 1)/((1 + rs)⁴ − 1) is the power radiated at T divided by that radiated at Tₐ. Derivatives are taken with respect to us at fixed rs, at the adiabatic point us = 1.
-/

open Real

namespace SlopeOfTheRadiativeLossFunction

/-- For a positive reduced adiabatic rise rs, the normalised radiative loss g has the slope 4·(1 + rs)³·rs/((1 + rs)⁴ − 1) at us = 1. -/
theorem radiative_loss_slope_at_adiabatic_point (rs : ℝ) (hrs : 0 < rs) (hne : (1 + rs) ^ 4 - 1 ≠ 0) :
    deriv (fun us ↦ ((1 + rs * us) ^ 4 - 1) / ((1 + rs) ^ 4 - 1)) 1 = 4 * (1 + rs) ^ 3 * rs / ((1 + rs) ^ 4 - 1) := by
  have hder : HasDerivAt (fun us ↦ ((1 + rs * us) ^ 4 - 1) / ((1 + rs) ^ 4 - 1)) _ 1 :=
    (((((hasDerivAt_id' _).const_mul rs).const_add 1).fun_pow 4).sub_const 1).div_const ((1 + rs) ^ 4 - 1)
  rw [hder.deriv]
  ring

/-- For a positive reduced adiabatic rise rs, the slope of g at us = 1 equals 4/(1 + t + t² + t³), where t stands for 1/(1 + rs), the ratio T₀/Tₐ of the inlet temperature to the adiabatic outlet temperature. -/
theorem radiative_loss_slope_in_terms_of_temperature_ratio (rs : ℝ) (hrs : 0 < rs) (hne : (1 + rs) ^ 4 - 1 ≠ 0) :
    deriv (fun us ↦ ((1 + rs * us) ^ 4 - 1) / ((1 + rs) ^ 4 - 1)) 1 = 4 / (1 + 1 / (1 + rs) + 1 / (1 + rs) ^ 2 + 1 / (1 + rs) ^ 3) := by
  have hder : HasDerivAt (fun us ↦ ((1 + rs * us) ^ 4 - 1) / ((1 + rs) ^ 4 - 1)) _ 1 :=
    (((((hasDerivAt_id' _).const_mul rs).const_add 1).fun_pow 4).sub_const 1).div_const ((1 + rs) ^ 4 - 1)
  rw [hder.deriv]
  field_simp
  ring

end SlopeOfTheRadiativeLossFunction
